import Mathlib

/-!
# Chief-ray shift and microlens array shrink factor for one slab

In geometrical optics, a chief ray runs through air from the centre of an exit pupil, on the optical axis at distance zs above the microlens plane, through the centre of a thin microlens that adds no deflection. It refracts into a flat, uniform slab of thickness h and index n > 1, normal to the axis, with photodiodes at its bottom. Here t = tan θ, where θ is the ray's angle from the normal in air, Ds = h/n is the reduced thickness, and b = 1 − 1/n². By Snell's law the ray shifts outward in the slab by δ(t) = Ds·t/√(1 + b·t²). For b·t² ≪ 1 this becomes Ds·t, and chief rays hit the photodiode centres when the microlens pitch is the pixel pitch times the small-angle shrink factor zs/(zs + Ds).
-/

open Real

namespace ChiefRayShiftAndMicrolensArray

/-- For zs > 0, the derivative of the small-angle shrink factor zs/(zs + Ds) with respect to the reduced thickness Ds, at Ds = 0, is −1/zs. -/
theorem shrink_factor_slope_at_zero_reduced_thickness (zs : ℝ) (hzs : 0 < zs) (hne : zs + 0 ≠ 0) :
    deriv (fun Ds ↦ zs / (zs + Ds)) 0 = (-1) / zs := by
  have hder : HasDerivAt (fun Ds ↦ zs / (zs + Ds)) _ 0 :=
    (hasDerivAt_const _ zs).fun_div ((hasDerivAt_id' _).const_add zs) (by positivity)
  rw [hder.deriv]
  field_simp
  ring

/-- For positive zs and Ds, the small-angle shrink factor zs/(zs + Ds) exceeds its first-order approximation 1 − Ds/zs by exactly Ds²/[zs(zs + Ds)]. -/
theorem shrink_factor_minus_first_order_approximation (zs Ds : ℝ) (hzs : 0 < zs) (hDs : 0 < Ds) :
    zs / (zs + Ds) - (1 - Ds / zs) = Ds ^ 2 / (zs * (zs + Ds)) := by
  field_simp
  ring

/-- For positive t, Ds and b, the derivative of the chief-ray shift δ(t) = Ds·t/√(1 + b·t²) with respect to t = tan θ is Ds/(1 + b·t²)^(3/2). -/
theorem chief_ray_shift_slope (t Ds b : ℝ) (ht : 0 < t) (hDs : 0 < Ds) (hb : 0 < b) :
    deriv (fun t ↦ Ds * t / √(1 + b * t ^ 2)) t = Ds / (√(1 + b * t ^ 2)) ^ 3 := by
  have hder : HasDerivAt (fun t ↦ Ds * t / √(1 + b * t ^ 2)) _ t :=
    ((hasDerivAt_id' _).const_mul Ds).fun_div (((((hasDerivAt_id' _).fun_pow 2).const_mul b).const_add 1).sqrt (by positivity)) (by positivity)
  rw [hder.deriv]
  field_simp
  rw [Real.sq_sqrt (by positivity)]
  ring

end ChiefRayShiftAndMicrolensArray
